import Mathlib

/-!
# Reduced efficiency and compatibility in a segmented thermoelectric leg

A p-type thermoelectric leg carries a steady one-dimensional current from hot to cold, with insulated sides and linear transport. At temperature T a material has Seebeck coefficient S, resistivity rho and zero-current thermal conductivity kap; k is the product rho·kap. Jc is the current density, gr = −dT/dx the temperature gradient taken positive, and u = Jc/(kap·gr) the relative current density. The reduced efficiency is the efficiency of a thin slice divided by its Carnot efficiency; the compatibility factor is the u that maximises it.

At a junction with ideal contacts, a host segment runs at its compatibility factor and a thin segment is added. With z = S²/(rho·kap), wa and w are √(1 + zT) of the host and of the added segment, sb is the added segment's compatibility factor, and r is the host's compatibility factor divided by sb.
-/

open Real

namespace ReducedEfficiencyAndCompatibilityInA

/-- With Jc = u·kap·gr, the reduced efficiency of a slice equals u(S − u·rho·kap)/(uS + 1/T), in which the temperature gradient no longer appears. -/
theorem reduced_efficiency_in_terms_of_relative_current (u S T rho kap gr Jc : ℝ) (hu : 0 < u) (hS : 0 < S) (hT : 0 < T) (hrho : 0 < rho)
    (hkap : 0 < kap) (hgr : 0 < gr) (eJc : Jc = u * kap * gr) :
    Jc * (S * gr - rho * Jc) * T / (gr * (S * T * Jc + kap * gr)) = u * (S - u * (rho * kap)) / (u * S + 1 / T) := by
  subst eJc
  field_simp

/-- The derivative of the reduced efficiency with respect to u, at fixed T, S and k, is T(S − 2uk − kSTu²)/(1 + uST)². -/
theorem deriv_reduced_efficiency_wrt_relative_current (u S T k : ℝ) (hu : 0 < u) (hS : 0 < S) (hT : 0 < T) (hk : 0 < k) :
    deriv (fun u ↦ u * (S - u * k) / (u * S + 1 / T)) u = T * (S - 2 * u * k - k * S * T * u ^ 2) / (1 + u * S * T) ^ 2 := by
  have hder : HasDerivAt (fun u ↦ u * (S - u * k) / (u * S + 1 / T)) _ u :=
    ((hasDerivAt_id' _).fun_mul (((hasDerivAt_id' _).mul_const k).const_sub S)).fun_div (((hasDerivAt_id' _).mul_const S).add_const (1 / T)) (by positivity)
  rw [hder.deriv]
  field_simp
  ring

/-- If the host's compatibility factor is sb·wa·(1 + w)/w², the junction condition gives the added segment the relative current density (w + 1)·sb, which is its zero-output value. -/
theorem added_segment_at_zero_output_current_at_compatibility_bound (sb w wa : ℝ) (hsb : 0 < sb) (hw : 0 < w) (hwa : 0 < wa)
    (hne : wa / (sb * wa * (1 + w) / w ^ 2) - (w - 1) / sb ≠ 0) :
    1 / (wa / (sb * wa * (1 + w) / w ^ 2) - (w - 1) / sb) = (w + 1) * sb := by
  field_simp
  ring

end ReducedEfficiencyAndCompatibilityInA
